import Mathlib

/-!
# True and Kohn-Sham conductance of a thermally broadened surface orbital

A localized orbital on a doped semiconductor is coupled to the substrate (width Γ_S) and more weakly to an STM tip (width Γ_T), with Γ_T ≪ Γ_S ≪ kT. Its energy v is measured from the substrate's electrochemical potential, and double occupation costs the repulsion U > 0. Here a = v/kT, b = U/kT, and p1 and p2 are the Fermi functions at v and v + U. The mean occupation per spin is mm = p1/(1 + p1 − p2).

The premises are a spectrum with lines at v (weight 1 − mm) and v + U (weight mm), and a non-interacting Kohn-Sham orbital with a single line and the same occupation. In units of 2e²Γ_T/(ħkT), the true zero-bias conductance is then (1 − mm)·p1·(1 − p1) + mm·p2·(1 − p2), and the Kohn-Sham one is mm·(1 − mm).
-/

open Real

namespace TrueAndKohnShamConductanceOf

/-- The negative derivative of the Fermi function with respect to the reduced energy a equals p1·(1 − p1), where p1 is the value of the function at a. -/
theorem neg_deriv_fermi_eq_mul_one_sub (a p1 : ℝ) (ep1 : p1 = 1 / (exp a + 1)) :
    -deriv (fun a ↦ 1 / (exp a + 1)) a = p1 * (1 - p1) := by
  subst ep1
  have hder : HasDerivAt (fun a ↦ 1 / (exp a + 1)) _ a :=
    (hasDerivAt_const _ 1).fun_div ((hasDerivAt_id' _).exp.add_const 1) (by positivity)
  rw [hder.deriv]
  field_simp
  ring

/-- The ratio of the true conductance expression to the Kohn-Sham one equals 1 − (p1 − p2)², one minus the squared difference of the Fermi functions at the two lines. -/
theorem true_to_kohn_sham_conductance_ratio (a b p1 p2 mm : ℝ) (hb : 0 < b) (hne : 1 + p1 - p2 ≠ 0) (hne1 : mm * (1 - mm) ≠ 0)
    (ep1 : p1 = 1 / (exp a + 1)) (ep2 : p2 = 1 / (exp (a + b) + 1))
    (emm : mm = p1 / (1 + p1 - p2)) :
    ((1 - mm) * p1 * (1 - p1) + mm * p2 * (1 - p2)) / (mm * (1 - mm)) = 1 - (p1 - p2) ^ 2 := by
  subst emm ep2 ep1
  grind

end TrueAndKohnShamConductanceOf
